import Mathlib

/-!
# Precursor cross-talk after an incomplete purge

A chamber is dosed with precursor A, purged for a time tp, then dosed with co-reactant B. The gas is ideal and well mixed at uniform temperature, the pump has a constant volumetric speed, and exchange with the walls is neglected. The residence time tau is the chamber volume divided by the pumping speed. pa is the partial pressure of A at the end of its dose, and pb is the pressure of B at which its inflow and pumping balance. The time x runs from the end of the A dose for A, and from the start of the B dose for B.

Where A and B meet, a parasitic reaction adds film thickness at a rate kg times the product of their partial pressures. For a long B dose and a reaction too weak to alter the pressures, the added thickness is taken as kg · pa · pb · (tau/2) · exp(−tp/tau).
-/

open Real

namespace PrecursorCrossTalkAfterAnIncomplete

/-- The partial pressure pa · exp(−x/tau) of A falls at a rate equal to its current value divided by the residence time. -/
theorem precursor_decay_satisfies_pressure_balance (x tau pa : ℝ) (hx : 0 < x) (htau : 0 < tau) (hpa : 0 < pa) :
    deriv (fun x ↦ pa * exp ((-x) / tau)) x = (-pa) * exp ((-x) / tau) / tau := by
  have hder : HasDerivAt (fun x ↦ pa * exp ((-x) / tau)) _ x :=
    ((hasDerivAt_id' _).fun_neg.div_const tau).exp.const_mul pa
  rw [hder.deriv]
  ring

/-- The partial pressure pb · (1 − exp(−x/tau)) of B changes at a rate equal to its remaining distance from pb divided by the residence time. -/
theorem coreactant_rise_satisfies_pressure_balance (x tau pb : ℝ) (hx : 0 < x) (htau : 0 < tau) (hpb : 0 < pb) :
    deriv (fun x ↦ pb * (1 - exp ((-x) / tau))) x = (pb - pb * (1 - exp ((-x) / tau))) / tau := by
  have hder : HasDerivAt (fun x ↦ pb * (1 - exp ((-x) / tau))) _ x :=
    (((hasDerivAt_id' _).fun_neg.div_const tau).exp.const_sub 1).const_mul pb
  rw [hder.deriv]
  ring

/-- The logarithmic derivative of the added thickness with respect to the logarithm of the residence time is 1 + tp/tau, with the purge time, pa, pb and kg held fixed. -/
theorem log_sensitivity_of_added_thickness_to_residence_time (tau pa pb tp kg : ℝ) (htau : 0 < tau) (hpa : 0 < pa) (hpb : 0 < pb) (htp : 0 < tp)
    (hkg : 0 < kg) :
    tau * deriv (fun tau ↦ log (kg * pa * pb * tau / 2 * exp ((-tp) / tau))) tau = 1 + tp / tau := by
  have hder : HasDerivAt (fun tau ↦ log (kg * pa * pb * tau / 2 * exp ((-tp) / tau))) _ tau :=
    ((((hasDerivAt_id' _).const_mul (kg * pa * pb)).div_const 2).fun_mul ((hasDerivAt_const _ (-tp)).fun_div (hasDerivAt_id' _) (by positivity)).exp).log (by positivity)
  rw [hder.deriv]
  field_simp
  ring

end PrecursorCrossTalkAfterAnIncomplete
